import Mathlib

/-!
# Vacancy mobility and the temperature dependence of the electroforming time

An oxide film forms when a vacancy-rich, equipotential front crosses it at the drift speed of oxygen vacancies. A vacancy of charge qq hops a distance aa with attempt frequency nn over an energy barrier UU. The electric field Es lowers the barrier by qq·aa·Es/2 in one direction and raises it equally in the other. The drift speed is aa times the difference of the two Arrhenius jump rates. Ts is the uniform temperature, kk is Boltzmann's constant, and kT is the thermal energy, a single variable. All parameters are positive.

With drift linear in the field and an ohmic remaining gap, a film of thickness L at voltage V forms in the time L²/(2μV), where μ is the low-field mobility. This time is proportional to Ts·exp(UU/(kk·Ts)), a form taken as given in the second theorem.
-/

open Real

namespace VacancyMobilityAndTheTemperatureDependence

/-- The derivative of the hopping drift speed with respect to the field Es at zero field, which is the low-field mobility, equals qq·aa²·nn·exp(−UU/kT)/kT. -/
theorem low_field_mobility_of_hopping_vacancy (aa nn UU qq kT : ℝ) (haa : 0 < aa) (hnn : 0 < nn) (hUU : 0 < UU) (hqq : 0 < qq)
    (hkT : 0 < kT) :
    deriv (fun Es ↦ aa * nn * (exp ((-(UU - qq * aa * Es / 2)) / kT) - exp ((-(UU + qq * aa * Es / 2)) / kT))) 0 = qq * aa ^ 2 * nn * exp ((-UU) / kT) / kT := by
  have hder : HasDerivAt (fun Es ↦ aa * nn * (exp ((-(UU - qq * aa * Es / 2)) / kT) - exp ((-(UU + qq * aa * Es / 2)) / kT))) _ 0 :=
    ((((((hasDerivAt_id' _).const_mul (qq * aa)).div_const 2).const_sub UU).fun_neg.div_const kT).exp.fun_sub (((((hasDerivAt_id' _).const_mul (qq * aa)).div_const 2).const_add UU).fun_neg.div_const kT).exp).const_mul (aa * nn)
  rw [hder.deriv]
  ring

/-- For the temperature factor Ts·exp(UU/(kk·Ts)) of the forming time, Ts times the derivative of its logarithm with respect to Ts equals 1 − UU/(kk·Ts). -/
theorem log_derivative_of_forming_time_temperature_factor (UU Ts kk : ℝ) (hUU : 0 < UU) (hTs : 0 < Ts) (hkk : 0 < kk) :
    Ts * deriv (fun Ts ↦ log (Ts * exp (UU / (kk * Ts)))) Ts = 1 - UU / (kk * Ts) := by
  have hder : HasDerivAt (fun Ts ↦ log (Ts * exp (UU / (kk * Ts)))) _ Ts :=
    ((hasDerivAt_id' _).fun_mul ((hasDerivAt_const _ UU).fun_div ((hasDerivAt_id' _).const_mul kk) (by positivity)).exp).log (by positivity)
  rw [hder.deriv]
  field_simp
  ring

end VacancyMobilityAndTheTemperatureDependence
